import Mathlib

/-!
# Antiderivatives for the slice-averaged control operator of a donor-electron spin

The spin of a ³¹P donor electron in silicon is driven by a pulse whose amplitudes u_x and u_y are constant within each time slice. In the rotating frame, with ħ = 1 and the rotating-wave approximation, the Hamiltonian of a slice is (Δσz + u_xσx + u_yσy)/2, where Δ is the detuning. Evolution under it for a time s turns the control operators σx/2 and σy/2 at the angular frequency w = √(Δ² + u_x² + u_y²), which brings in the factors cos(w s) and sin(w s). The derivative of the slice's propagator with respect to an amplitude contains the control operator averaged over s, and this average calls for antiderivatives of the two factors. Both w and s are positive.
-/

open Real

namespace AntiderivativesForTheSliceAveragedControl

/-- The derivative of sin(w s)/w with respect to the evolution time s is the oscillating factor cos(w s). -/
theorem deriv_sin_div_angular_frequency_eq_cos (w s : ℝ) (hw : 0 < w) (hs : 0 < s) :
    deriv (fun s ↦ sin (w * s) / w) s = cos (w * s) := by
  have hder : HasDerivAt (fun s ↦ sin (w * s) / w) _ s :=
    ((hasDerivAt_id' _).const_mul w).sin.div_const w
  rw [hder.deriv]
  field_simp

/-- The derivative of (1 − cos(w s))/w with respect to the evolution time s is the oscillating factor sin(w s). -/
theorem deriv_one_sub_cos_div_angular_frequency_eq_sin (w s : ℝ) (hw : 0 < w) (hs : 0 < s) :
    deriv (fun s ↦ (1 - cos (w * s)) / w) s = sin (w * s) := by
  have hder : HasDerivAt (fun s ↦ (1 - cos (w * s)) / w) _ s :=
    (((hasDerivAt_id' _).const_mul w).cos.const_sub 1).div_const w
  rw [hder.deriv]
  field_simp

end AntiderivativesForTheSliceAveragedControl
